import Mathlib

/-!
# Temperature dependence of precursor-mediated sticking

Cl₂ molecules strike a bare model Si(111) surface with constant flux Fl, switched on at time t = 0. Each is trapped with probability ap into an intact precursor state; nt is the number of precursors per unit area at time t. Precursors desorb or dissociate by first-order steps with Arrhenius rate constants kd and kc, barriers E_d and E_c (measured from the well bottom) and frequency factors ν_d and ν_c.

Tq is the surface temperature, kb the Boltzmann constant, Dq = E_d − E_c, rq = ν_d/ν_c, and rhoq = kd/kc = rq·exp(−Dq/(kb·Tq)). The initial sticking probability, the fraction of incident molecules that dissociate at zero coverage, is Sq = ap/(1 + rhoq). This expression follows from the steady precursor population and is taken as given in the theorems. In derivatives with respect to Tq, the quantities ap, rq and Dq are held constant.
-/

open Real

namespace TemperatureDependenceOfPrecursorMediatedSticking

/-- For t > 0, the precursor population nt = ap·Fl/(kd + kc)·(1 − exp(−(kd + kc)·t)) satisfies the balance equation: its time derivative equals the gain by trapping, ap·Fl, minus the loss by desorption and dissociation, (kd + kc)·nt. -/
theorem precursor_population_satisfies_balance (t kd kc ap Fl nt : ℝ) (ht : 0 < t) (hkd : 0 < kd) (hkc : 0 < kc) (hap : 0 < ap)
    (hFl : 0 < Fl) (ent : nt = ap * Fl / (kd + kc) * (1 - exp ((-(kd + kc)) * t))) :
    deriv (fun t ↦ ap * Fl / (kd + kc) * (1 - exp ((-(kd + kc)) * t))) t = ap * Fl - (kd + kc) * nt := by
  subst ent
  have hder : HasDerivAt (fun t ↦ ap * Fl / (kd + kc) * (1 - exp ((-(kd + kc)) * t))) _ t :=
    (((hasDerivAt_id' _).const_mul (-(kd + kc))).exp.const_sub 1).const_mul (ap * Fl / (kd + kc))
  rw [hder.deriv]
  field_simp
  ring

/-- With ap, rq and Dq constant, the derivative of the initial sticking probability ap/(1 + rhoq) with respect to the temperature Tq is −ap·rhoq/(1 + rhoq)² · Dq/(kb·Tq²). -/
theorem sticking_probability_temperature_derivative (ap kb Tq rq Dq rhoq : ℝ) (hap : 0 < ap) (hkb : 0 < kb) (hTq : 0 < Tq) (hrq : 0 < rq)
    (erhoq : rhoq = rq * exp ((-Dq) / (kb * Tq))) :
    deriv (fun Tq ↦ ap / (1 + rq * exp ((-Dq) / (kb * Tq)))) Tq = (-ap) * rhoq / (1 + rhoq) ^ 2 * Dq / (kb * Tq ^ 2) := by
  subst erhoq
  have hder : HasDerivAt (fun Tq ↦ ap / (1 + rq * exp ((-Dq) / (kb * Tq)))) _ Tq :=
    (hasDerivAt_const _ ap).fun_div ((((hasDerivAt_const _ (-Dq)).fun_div ((hasDerivAt_id' _).const_mul kb) (by positivity)).exp.const_mul rq).const_add 1) (by positivity)
  rw [hder.deriv]
  field_simp
  ring

/-- With ap, rq and Dq constant, the apparent activation energy of sticking, kb·Tq²·(dSq/dTq)/Sq, equals −(1 − Sq/ap)·Dq. -/
theorem apparent_activation_energy_of_sticking (ap kb Tq rq Dq rhoq Sq : ℝ) (hap : 0 < ap) (hkb : 0 < kb) (hTq : 0 < Tq) (hrq : 0 < rq)
    (erhoq : rhoq = rq * exp ((-Dq) / (kb * Tq))) (eSq : Sq = ap / (1 + rhoq)) :
    kb * Tq ^ 2 * deriv (fun Tq ↦ ap / (1 + rq * exp ((-Dq) / (kb * Tq)))) Tq / Sq = (-(1 - Sq / ap)) * Dq := by
  subst eSq erhoq
  have hder : HasDerivAt (fun Tq ↦ ap / (1 + rq * exp ((-Dq) / (kb * Tq)))) _ Tq :=
    (hasDerivAt_const _ ap).fun_div ((((hasDerivAt_const _ (-Dq)).fun_div ((hasDerivAt_id' _).const_mul kb) (by positivity)).exp.const_mul rq).const_add 1) (by positivity)
  rw [hder.deriv]
  field_simp
  ring

end TemperatureDependenceOfPrecursorMediatedSticking
